import Mathlib

/-!
# Tetrahedral XY₄: mass dependence of the T₂ stretch and bend

A tetrahedral molecule XY₄, such as silane, vibrates harmonically with force constants independent of the masses. In Wilson's GF method, with the angle coordinate multiplied by the bond length, the kinetic matrix of the T₂ block has stretch element a = μ_Y + 4μ_X/3 and determinant Γ = 2μ_Y(μ_Y + 4μ_X), where μ_X and μ_Y are the inverse masses of the central atom and of one ligand. For stiff bonds and no stretch–bend force constant, the squared angular frequencies are approximately a·k_s (stretch) and Γ·k_b/a (bend), with k_s and k_b the stretch and bend force constants. In this estimate the logarithms of the frequencies are ln(a)/2 and ln(Γ/a)/2, up to mass-independent constants.

In the theorems, ma and mb are the masses of X and of one Y, xs is μ_X, ys is μ_Y, and ay is a. Derivatives are taken with respect to xs at fixed ys.
-/

open Real

namespace TetrahedralXyMassDependenceOfThe

/-- The determinant Γ = 2μ_Y(μ_Y + 4μ_X) of the T₂ kinetic matrix equals twice the total molecular mass divided by the product of the central mass and the squared ligand mass. -/
theorem kinetic_determinant_in_terms_of_masses (ma mb : ℝ) (hma : 0 < ma) (hmb : 0 < mb) :
    2 * (1 / mb) * (1 / mb + 4 * (1 / ma)) = 2 * (ma + 4 * mb) / (ma * mb ^ 2) := by
  field_simp

/-- The derivative of ln(a)/2, the mass-dependent part of the logarithm of the estimated T₂ stretch frequency, with respect to the inverse central mass μ_X is 2/(3a). -/
theorem log_stretch_estimate_deriv_inverse_central_mass (xs ys ay : ℝ) (hxs : 0 < xs) (hys : 0 < ys) (eay : ay = ys + 4 * xs / 3) :
    deriv (fun xs ↦ log (ys + 4 * xs / 3) / 2) xs = 2 / (3 * ay) := by
  subst eay
  have hder : HasDerivAt (fun xs ↦ log (ys + 4 * xs / 3) / 2) _ xs :=
    (((((hasDerivAt_id' _).const_mul 4).div_const 3).const_add ys).log (by positivity)).div_const 2
  rw [hder.deriv]
  field_simp
  ring

/-- The derivative of ln(Γ/a)/2, the mass-dependent part of the logarithm of the estimated T₂ bend frequency, with respect to the inverse central mass μ_X is 2/(μ_Y + 4μ_X) − 2/(3a). -/
theorem log_bend_estimate_deriv_inverse_central_mass (xs ys ay : ℝ) (hxs : 0 < xs) (hys : 0 < ys) (eay : ay = ys + 4 * xs / 3) :
    deriv (fun xs ↦ log (2 * ys * (ys + 4 * xs) / (ys + 4 * xs / 3)) / 2) xs = 2 / (ys + 4 * xs) - 2 / (3 * ay) := by
  subst eay
  have hder : HasDerivAt (fun xs ↦ log (2 * ys * (ys + 4 * xs) / (ys + 4 * xs / 3)) / 2) _ xs :=
    ((((((hasDerivAt_id' _).const_mul 4).const_add ys).const_mul (2 * ys)).fun_div ((((hasDerivAt_id' _).const_mul 4).div_const 3).const_add ys) (by positivity)).log (by positivity)).div_const 2
  rw [hder.deriv]
  field_simp
  ring

/-- The logarithmic derivative of the bend estimate with respect to μ_X minus that of the stretch estimate, 2/(μ_Y + 4μ_X) − 4/(3a), equals 2(μ_Y − 4μ_X)/[(μ_Y + 4μ_X)(3μ_Y + 4μ_X)]. -/
theorem bend_minus_stretch_log_deriv_factored (xs ys ay : ℝ) (hxs : 0 < xs) (hys : 0 < ys) (eay : ay = ys + 4 * xs / 3) :
    2 / (ys + 4 * xs) - 4 / (3 * ay) = 2 * (ys - 4 * xs) / ((ys + 4 * xs) * (3 * ys + 4 * xs)) := by
  subst eay
  field_simp
  ring

end TetrahedralXyMassDependenceOfThe
